import Mathlib

/-!
# Ehrenfest time: Bohr frequency under shear and the kicked-rotor error bound

In both settings es is ε = ħ/S, with S the action of a unit phase-space cell.

An integrable flow has energy, divided by S, H(x) = om·x + gs·x²/2. Here x (xs in the theorem) is the action, in units of S, measured from a wave packet's centre; om is the angular frequency there and gs the shear, the derivative of frequency with respect to action. The operator exp(iφ), with φ the angle, connects actions differing by ε.

For the kicked rotor p′ = p + K sin θ, θ′ = θ + p′, with [θ, p] = iε, Ks is the kick strength K. Taken as given: after one kick, the quantum and classical means of exp[i(mθ + np)] differ by at most Kε²|n|³/24. The index is assumed to grow as |n| = exp(λt), with stretching rate λ, reaching 2/ε at t_max = ln(2/ε)/λ.
-/

open Real

namespace EhrenfestTimeBohrFrequencyUnderShear

/-- For positive ε, om and gs, the Bohr frequency [H(xs + ε/2) − H(xs − ε/2)]/ε of the quadratic Hamiltonian equals om + gs·xs. -/
theorem bohr_frequency_eq_frequency_add_shear_mul_action (es om gs xs : ℝ) (hes : 0 < es) (hom : 0 < om) (hgs : 0 < gs) :
    (om * (xs + es / 2) + gs * (xs + es / 2) ^ 2 / 2 - om * (xs - es / 2) - gs * (xs - es / 2) ^ 2 / 2) / es = om + gs * xs := by
  field_simp
  ring

/-- For positive K and ε, the expression Kε²|n|³/24 for the one-kick error bound equals K/(3ε) at |n| = 2/ε, the index reached at t_max. -/
theorem kick_error_bound_at_index_two_div_epsilon (Ks es : ℝ) (hKs : 0 < Ks) (hes : 0 < es) :
    Ks * es ^ 2 * (2 / es) ^ 3 / 24 = Ks / (3 * es) := by
  field_simp
  ring

end EhrenfestTimeBohrFrequencyUnderShear
